import Mathlib

/-!
# Reaction orders and apparent activation energy in silicon deposition from silane

Silicon is deposited from silane in hydrogen. Adsorption is in equilibrium, without lateral interactions; silane takes one site, H₂ splits over two. In the shared-site model both compete for equal sites, and the rate is the rate constant times the silane coverage. In the two-site model silane and H occupy separate kinds of site, and the rate is the rate constant times both coverages.

P and Q are the pressures of silane and H₂, G and J their adsorption constants in the respective model; a = GP and b = √(JQ). Where temperature varies, x = 1/(k_BT), ax and bx are a and b at x, and P and Q are instead the constant prefactors of ax and bx. E1 is the activation energy of the rate constant, H1 and H2 are the adsorption enthalpies per molecule of silane and H₂.
-/

open Real

namespace ReactionOrdersAndApparentActivationEnergy

/-- In the shared-site model, the reaction order in silane pressure at fixed temperature and H₂ pressure is one minus the silane coverage. -/
theorem silane_order_eq_one_sub_silane_coverage (P Q G J : ℝ) (hP : 0 < P) (hQ : 0 < Q) (hG : 0 < G) (hJ : 0 < J) :
    P * deriv (fun P ↦ log (G * P / (1 + G * P + √(J * Q)))) P = 1 - G * P / (1 + G * P + √(J * Q)) := by
  have hder : HasDerivAt (fun P ↦ log (G * P / (1 + G * P + √(J * Q)))) _ P :=
    (((hasDerivAt_id' _).const_mul G).fun_div ((((hasDerivAt_id' _).const_mul G).const_add 1).add_const (√(J * Q))) (by positivity)).log (by positivity)
  rw [hder.deriv]
  field_simp

/-- In the shared-site model, the reaction order in H₂ pressure at fixed temperature and silane pressure is minus half the hydrogen coverage. -/
theorem hydrogen_order_eq_neg_half_hydrogen_coverage (P Q G J : ℝ) (hP : 0 < P) (hQ : 0 < Q) (hG : 0 < G) (hJ : 0 < J) :
    Q * deriv (fun Q ↦ log (G * P / (1 + G * P + √(J * Q)))) Q = (-√(J * Q)) / (1 + G * P + √(J * Q)) / 2 := by
  have hder : HasDerivAt (fun Q ↦ log (G * P / (1 + G * P + √(J * Q)))) _ Q :=
    ((hasDerivAt_const _ (G * P)).fun_div ((((hasDerivAt_id' _).const_mul J).sqrt (by positivity)).const_add (1 + G * P)) (by positivity)).log (by positivity)
  rw [hder.deriv]
  field_simp
  rw [Real.sq_sqrt (by positivity)]
  ring

/-- In the shared-site model, the rate divided by its rate constant has the slope −a/(1 + a)² with respect to b at b = 0, with a held fixed. -/
theorem rate_slope_in_b_at_zero_hydrogen (a : ℝ) (ha : 0 < a) (hne : 1 + a + 0 ≠ 0) :
    deriv (fun b ↦ a / (1 + a + b)) 0 = (-a) / (1 + a) ^ 2 := by
  have hder : HasDerivAt (fun b ↦ a / (1 + a + b)) _ 0 :=
    (hasDerivAt_const _ a).fun_div ((hasDerivAt_id' _).const_add (1 + a)) (by positivity)
  rw [hder.deriv]
  ring

/-- In the shared-site model at fixed pressures, the apparent activation energy, minus the derivative of the logarithm of the rate with respect to 1/(k_BT), is E1 plus H1 times one minus the silane coverage, minus half of H2 times the hydrogen coverage. -/
theorem apparent_activation_energy_from_coverages (P Q x E1 H1 H2 ax bx : ℝ) (hP : 0 < P) (hQ : 0 < Q) (hx : 0 < x)
    (eax : ax = P * exp ((-H1) * x)) (ebx : bx = Q * exp ((-H2) * x / 2)) :
    -deriv (fun x ↦ log (exp ((-E1) * x) * (P * exp ((-H1) * x)) / (1 + P * exp ((-H1) * x) + Q * exp ((-H2) * x / 2)))) x = E1 + (1 - ax / (1 + ax + bx)) * H1 - bx / (1 + ax + bx) * H2 / 2 := by
  subst ebx eax
  have hder : HasDerivAt (fun x ↦ log (exp ((-E1) * x) * (P * exp ((-H1) * x)) / (1 + P * exp ((-H1) * x) + Q * exp ((-H2) * x / 2)))) _ x :=
    ((((hasDerivAt_id' _).const_mul (-E1)).exp.fun_mul (((hasDerivAt_id' _).const_mul (-H1)).exp.const_mul P)).fun_div (((((hasDerivAt_id' _).const_mul (-H1)).exp.const_mul P).const_add 1).fun_add ((((hasDerivAt_id' _).const_mul (-H2)).div_const 2).exp.const_mul Q)) (by positivity)).log (by positivity)
  rw [hder.deriv]
  field_simp
  ring

/-- In the shared-site model at fixed pressures, the apparent activation energy is E1 + ((1 + bx)·H1 − bx·H2/2)/(1 + ax + bx). -/
theorem apparent_activation_energy_as_single_fraction (P Q x E1 H1 H2 ax bx : ℝ) (hP : 0 < P) (hQ : 0 < Q) (hx : 0 < x)
    (eax : ax = P * exp ((-H1) * x)) (ebx : bx = Q * exp ((-H2) * x / 2)) :
    -deriv (fun x ↦ log (exp ((-E1) * x) * (P * exp ((-H1) * x)) / (1 + P * exp ((-H1) * x) + Q * exp ((-H2) * x / 2)))) x = E1 + ((1 + bx) * H1 - bx * H2 / 2) / (1 + ax + bx) := by
  subst ebx eax
  have hder : HasDerivAt (fun x ↦ log (exp ((-E1) * x) * (P * exp ((-H1) * x)) / (1 + P * exp ((-H1) * x) + Q * exp ((-H2) * x / 2)))) _ x :=
    ((((hasDerivAt_id' _).const_mul (-E1)).exp.fun_mul (((hasDerivAt_id' _).const_mul (-H1)).exp.const_mul P)).fun_div (((((hasDerivAt_id' _).const_mul (-H1)).exp.const_mul P).const_add 1).fun_add ((((hasDerivAt_id' _).const_mul (-H2)).div_const 2).exp.const_mul Q)) (by positivity)).log (by positivity)
  rw [hder.deriv]
  field_simp
  ring

/-- In the two-site model, the reaction order in silane pressure at fixed temperature and H₂ pressure is 1/(1 + GP), the bare fraction of the silane sites. -/
theorem two_site_silane_order_eq_bare_fraction (P Q G J : ℝ) (hP : 0 < P) (hQ : 0 < Q) (hG : 0 < G) (hJ : 0 < J) :
    P * deriv (fun P ↦ log (G * P / (1 + G * P) * √(J * Q) / (1 + √(J * Q)))) P = 1 / (1 + G * P) := by
  have hder : HasDerivAt (fun P ↦ log (G * P / (1 + G * P) * √(J * Q) / (1 + √(J * Q)))) _ P :=
    (((((hasDerivAt_id' _).const_mul G).fun_div (((hasDerivAt_id' _).const_mul G).const_add 1) (by positivity)).mul_const (√(J * Q))).div_const (1 + √(J * Q))).log (by positivity)
  rw [hder.deriv]
  field_simp
  ring

/-- In the two-site model, the reaction order in H₂ pressure at fixed temperature and silane pressure is half the bare fraction of the hydrogen sites. -/
theorem two_site_hydrogen_order_eq_half_bare_fraction (P Q G J : ℝ) (hP : 0 < P) (hQ : 0 < Q) (hG : 0 < G) (hJ : 0 < J) :
    Q * deriv (fun Q ↦ log (G * P / (1 + G * P) * √(J * Q) / (1 + √(J * Q)))) Q = 1 / (2 * (1 + √(J * Q))) := by
  have hder : HasDerivAt (fun Q ↦ log (G * P / (1 + G * P) * √(J * Q) / (1 + √(J * Q)))) _ Q :=
    (((((hasDerivAt_id' _).const_mul J).sqrt (by positivity)).const_mul (G * P / (1 + G * P))).fun_div ((((hasDerivAt_id' _).const_mul J).sqrt (by positivity)).const_add 1) (by positivity)).log (by positivity)
  rw [hder.deriv]
  field_simp
  rw [Real.sq_sqrt (by positivity)]
  ring

end ReactionOrdersAndApparentActivationEnergy
